import Mathlib

/-!
# Electron collection past the image-force well of a gate oxide

An electron of charge −qs enters a gate oxide of permittivity es along the normal from a conducting emitter. A uniform field of magnitude Fs pushes it toward a floating gate, while the image force pulls it back. The potential energy peaks inside the oxide, at distance xs = √(qs/(16π·es·Fs)) from the emitter. The electron moves classically and enters with enough energy to cross this maximum. Collisions have a constant mean free path Ls, so the probability of travelling a path of length s without colliding is exp(−s/Ls). Each collision brings the electron to rest, after which the local force accelerates it again. It therefore reaches the floating gate if it passes xs before its first collision, and returns to the emitter otherwise. The collected fraction is Ps = exp(−xs/Ls). The theorems take these expressions as given, with s, Ls, qs, es and Fs positive.
-/

open Real

namespace ElectronCollectionPastTheImageForce

/-- The derivative of the collision-free survival probability exp(−s/Ls) with respect to the path length s is −exp(−s/Ls)/Ls. -/
theorem survival_probability_deriv_path_length (s Ls : ℝ) (hs : 0 < s) (hLs : 0 < Ls) :
    deriv (fun s ↦ exp ((-s) / Ls)) s = (-exp ((-s) / Ls)) / Ls := by
  have hder : HasDerivAt (fun s ↦ exp ((-s) / Ls)) _ s :=
    ((hasDerivAt_id' _).fun_neg.div_const Ls).exp
  rw [hder.deriv]
  ring

/-- At fixed charge, permittivity and field, the logarithmic sensitivity of the collected fraction to the mean free path, (Ls/Ps)·∂Ps/∂Ls, equals xs/Ls, the width of the image-force well in mean free paths. -/
theorem collected_fraction_log_sensitivity_to_mean_free_path (qs es Fs Ls xs Ps : ℝ) (hqs : 0 < qs) (hes : 0 < es) (hFs : 0 < Fs) (hLs : 0 < Ls)
    (exs : xs = √(qs / (16 * π * es * Fs))) (ePs : Ps = exp ((-xs) / Ls)) :
    Ls * deriv (fun Ls ↦ exp ((-√(qs / (16 * π * es * Fs))) / Ls)) Ls / Ps = xs / Ls := by
  subst ePs exs
  have hder : HasDerivAt (fun Ls ↦ exp ((-√(qs / (16 * π * es * Fs))) / Ls)) _ Ls :=
    ((hasDerivAt_const _ (-√(qs / (16 * π * es * Fs)))).fun_div (hasDerivAt_id' _) (by positivity)).exp
  rw [hder.deriv]
  field_simp
  ring

end ElectronCollectionPastTheImageForce
